import Mathlib

/-!
# Partial excess volumes of a binary liquid mixture at infinite dilution

A bulk liquid mixture of components 1 and 2, at fixed temperature and pressure, has mole fractions x₁ and x₂ = 1 − x₁. The molar volume v of the mixture is assumed to be

v = x₁·p1 + x₂·p2 + x₁x₂[a + b(x₁ − x₂)].

Here p1 and p2 are the molar volumes of the pure liquids. The last term alone is the excess molar volume, with composition-independent coefficients a and b. Since volume is extensive, the tangent-intercept rule gives the partial molar volumes

v₁ = p1 + x₂²[a + b(3x₁ − x₂)],
v₂ = p2 + x₁²[a + b(x₁ − 3x₂)].

The theorems take these two expressions as given and evaluate the partial excess volumes v₁ − p1 and v₂ − p2 at infinite dilution, that is, at x₁ = 0 and x₁ = 1, respectively.
-/

open Real

namespace PartialExcessVolumesOfABinary

/-- For positive p1, a and b, the expression for the partial excess volume v₁ − p1 of component 1 equals a − b at infinite dilution of that component (x₁ = 0, x₂ = 1). -/
theorem partial_excess_volume_one_at_infinite_dilution (p1 a b : ℝ) (hp1 : 0 < p1) (ha : 0 < a) (hb : 0 < b) :
    p1 + (1 - 0) ^ 2 * (a + b * (3 * 0 - (1 - 0))) - p1 = a - b := by
  ring

/-- For positive p2, a and b, the expression for the partial excess volume v₂ − p2 of component 2 equals a + b at infinite dilution of that component (x₁ = 1, x₂ = 0). -/
theorem partial_excess_volume_two_at_infinite_dilution (p2 a b : ℝ) (hp2 : 0 < p2) (ha : 0 < a) (hb : 0 < b) :
    p2 + 1 ^ 2 * (a + b * (1 - 3 * (1 - 1))) - p2 = a + b := by
  ring

end PartialExcessVolumesOfABinary
